import Mathlib

/-!
# Surface potential in solvation energies and absolute electrode potentials

An ion of charge number z is dissolved in a liquid whose surface carries a dipole layer. X is the surface potential, inner minus outer potential, d a change in it, and Fs the Faraday constant. W is the ion's intrinsic molar solvation free energy, without the surface work; the real one is W + z·Fs·X.

On reduction the ion takes up n electrons, or z electrons if the product is neutral. J is the molar free energy of forming the gaseous ion and electrons at rest in vacuum from the neutral product or, if the reduced partner is a dissolved ion, from that partner in the gas. WR is the intrinsic molar solvation free energy of this partner, whose charge number is z − n. Ge is the molar free energy assigned to the electron, counted from rest in vacuum. All named quantities are assumed positive, including W and WR.
-/

open Real

namespace SurfacePotentialInSolvationEnergiesAnd

/-- If the surface potential is raised by d and the intrinsic solvation free energy is lowered by z·Fs·d, the real solvation free energy of the ion stays the same. -/
theorem real_solvation_energy_unchanged_by_compensated_surface_potential_shift (W X z Fs d : ℝ) (hW : 0 < W) (hX : 0 < X) (hz : 0 < z) (hFs : 0 < Fs) (hd : 0 < d) :
    W - z * Fs * d + z * Fs * (X + d) = W + z * Fs * X := by
  ring

/-- For an ion of charge number z reduced by n electrons to a dissolved partner of charge number z − n, the real absolute potential minus the intrinsic one equals the surface potential, with the same J and Ge in both. -/
theorem real_minus_intrinsic_absolute_potential_eq_surface_potential (W X z Fs J Ge n WR : ℝ) (hW : 0 < W) (hX : 0 < X) (hz : 0 < z) (hFs : 0 < Fs)
    (hJ : 0 < J) (hGe : 0 < Ge) (hn : 0 < n) (hWR : 0 < WR) :
    (J + W + z * Fs * X - WR - (z - n) * Fs * X + n * Ge) / (n * Fs) - (J + W - WR + n * Ge) / (n * Fs) = X := by
  field_simp
  ring

end SurfacePotentialInSolvationEnergiesAnd
